import Mathlib

/-!
# Energy release and critical thickness for film flaking

An isotropic, linearly elastic film with Young's modulus Y and Poisson's ratio p is bonded to a rigid wall under equal biaxial tension S, with elastic strain e0 in both in-plane directions. Behind a straight front, a strip has separated from the wall. Far from the front, it carries no stress across the front and keeps the strain e0 along it. G is the interface toughness, the energy needed per unit area of separation, and hcs is the critical film thickness for steady advance of the front.

For the zone ahead of the front, the bond is modelled as a thin elastic layer with shear traction k1·u. Here x is the distance ahead of the front, u the film displacement in the x direction from the bonded state, sx the film stress in that direction, H the film thickness, M = Y/(1 − p²) and L the decay length.
-/

open Real

namespace EnergyReleaseAndCriticalThicknessFor

/-- The elastic energy per volume is higher in the bonded film, with strain e0 in both directions, than in the separated strip, with strain −p·e0 across the front and e0 along it. The difference is (1 − p²)S²/(2Y). -/
theorem energy_density_drop_on_separation (S Y p e0 : ℝ) (hS : 0 < S) (hY : 0 < Y) (hp : 0 < p) (hne : 2 * (1 - p ^ 2) ≠ 0)
    (ee0 : e0 = (1 - p) * S / Y) :
    Y * (e0 ^ 2 + e0 ^ 2 + 2 * p * e0 * e0) / (2 * (1 - p ^ 2)) - Y * (((-p) * e0) ^ 2 + e0 ^ 2 + 2 * p * ((-p) * e0) * e0) / (2 * (1 - p ^ 2)) = (1 - p ^ 2) * S ^ 2 / (2 * Y) := by
  subst ee0
  grind

/-- For the displacement (S·L/M)·exp(−x/L), the bonded stress S plus M times the derivative of the displacement with respect to x gives the film stress sx = S(1 − exp(−x/L)). -/
theorem film_stress_from_displacement_gradient (S x M L sx : ℝ) (hS : 0 < S) (hx : 0 < x) (hM : 0 < M) (hL : 0 < L)
    (esx : sx = S * (1 - exp ((-x) / L))) :
    S + M * deriv (fun x ↦ S * L / M * exp ((-x) / L)) x = sx := by
  subst esx
  have hder : HasDerivAt (fun x ↦ S * L / M * exp ((-x) / L)) _ x :=
    ((hasDerivAt_id' _).fun_neg.div_const L).exp.const_mul (S * L / M)
  rw [hder.deriv]
  field_simp
  ring

/-- For the film stress S(1 − exp(−x/L)), the film thickness times the derivative of the stress with respect to x equals the shear traction k1·u of the elastic layer. -/
theorem film_force_balance_ahead_of_front (S x H M L k1 u : ℝ) (hS : 0 < S) (hx : 0 < x) (hH : 0 < H) (hM : 0 < M) (hL : 0 < L)
    (ek1 : k1 = H * M / L ^ 2) (eu : u = S * L / M * exp ((-x) / L)) :
    H * deriv (fun x ↦ S * (1 - exp ((-x) / L))) x = k1 * u := by
  subst eu ek1
  have hder : HasDerivAt (fun x ↦ S * (1 - exp ((-x) / L))) _ x :=
    (((hasDerivAt_id' _).fun_neg.div_const L).exp.const_sub 1).const_mul S
  rw [hder.deriv]
  field_simp

/-- The threshold thickness Y·G/((1 − p)S²), which assumes that the film releases all its elastic energy, equals the critical thickness hcs times (1 + p)/2. -/
theorem full_release_thickness_eq_critical_thickness_mul (S Y p G hcs : ℝ) (hS : 0 < S) (hY : 0 < Y) (hp : 0 < p) (hG : 0 < G)
    (hne : (1 - p ^ 2) * S ^ 2 ≠ 0) (hne1 : (1 - p) * S ^ 2 ≠ 0)
    (ehcs : hcs = 2 * Y * G / ((1 - p ^ 2) * S ^ 2)) :
    Y * G / ((1 - p) * S ^ 2) = hcs * (1 + p) / 2 := by
  subst ehcs
  grind

end EnergyReleaseAndCriticalThicknessFor
